import Mathlib

/-!
# Thermal Casimir pressure: derivatives of the terms of the free-energy series

Two ideal parallel mirrors a distance a apart are in equilibrium with the electromagnetic field at temperature T > 0. With ħ = c = k_B = 1, the reduced temperature is t = 2aT. The renormalized free energy of the gap per unit area is −g(t)/a³, so the pressure in the gap is −(3g − t·dg/dt)/a⁴.

Let h(x) = (1 + x)·exp(−x) for x ≥ 0. Apart from pure powers of t, the function g is a weighted sum of terms t³·h(k/t) (the mode series, suited to low temperature) or, equivalently, of terms t·h(kt) (the inverted series, suited to high temperature). The positive constant k is 2π times the product of the two summation indices, not a wave number. These series are taken as given; the theorems apply the operator 3 − t·d/dt to single terms. Derivatives are taken in t at fixed k.
-/

open Real

namespace ThermalCasimirPressureDerivativesOfThe

/-- For k > 0 and t > 0, the operator 3 − t·d/dt sends the mode-series term t³·(1 + k/t)·exp(−k/t) to −k²·t·exp(−k/t). -/
theorem pressure_operator_on_mode_series_term (k t : ℝ) (hk : 0 < k) (ht : 0 < t) :
    3 * t ^ 3 * (1 + k / t) * exp ((-k) / t) - t * deriv (fun t ↦ t ^ 3 * (1 + k / t) * exp ((-k) / t)) t = (-k ^ 2) * t * exp ((-k) / t) := by
  have hder : HasDerivAt (fun t ↦ t ^ 3 * (1 + k / t) * exp ((-k) / t)) _ t :=
    (((hasDerivAt_id' _).fun_pow 3).fun_mul (((hasDerivAt_const _ k).fun_div (hasDerivAt_id' _) (by positivity)).const_add 1)).fun_mul ((hasDerivAt_const _ (-k)).fun_div (hasDerivAt_id' _) (by positivity)).exp
  rw [hder.deriv]
  field_simp
  ring

/-- For k > 0 and t > 0, the operator 3 − t·d/dt sends the inverted-series term t·(1 + kt)·exp(−kt) to t·(2 + 2kt + (kt)²)·exp(−kt). -/
theorem pressure_operator_on_inverted_series_term (k t : ℝ) (hk : 0 < k) (ht : 0 < t) :
    3 * t * (1 + k * t) * exp ((-k) * t) - t * deriv (fun t ↦ t * (1 + k * t) * exp ((-k) * t)) t = t * (2 + 2 * k * t + (k * t) ^ 2) * exp ((-k) * t) := by
  have hder : HasDerivAt (fun t ↦ t * (1 + k * t) * exp ((-k) * t)) _ t :=
    ((hasDerivAt_id' _).fun_mul (((hasDerivAt_id' _).const_mul k).const_add 1)).fun_mul ((hasDerivAt_id' _).const_mul (-k)).exp
  rw [hder.deriv]
  ring

end ThermalCasimirPressureDerivativesOfThe
